import Mathlib

/-!
# Curvature response and shift of the Jain quantum Hall states

In a Jain state of spin-polarised electrons, composite fermions carrying 2p vortices each fill n Landau levels. On a closed surface, for a gapped fluid without quasiparticles and slowly varying field and geometry, the Wen–Zee term gives the electron density ρ = νB/φ₀ + κK_G/(2π). Here B is the normal magnetic field, φ₀ = h/e the flux quantum, and K_G the Gaussian curvature. The filling ν = n/(2pn+1) and the curvature response κ = n(n+2p)/(2(2pn+1)) are taken as premises. The shift is S = 2κ/ν, so N electrons on a sphere require N/ν − S flux quanta.

In the theorems, kapJ is κ, the number of extra electrons bound per 2π of integrated curvature, and fluxJ is the inverse filling 1/ν = (2pn+1)/n. The parameters n and p, physically integers, are treated as positive real variables.
-/

open Real

namespace CurvatureResponseAndShiftOfThe

/-- The shift of a Jain state, twice the curvature response times the inverse filling, equals n + 2p. -/
theorem jain_shift_eq_n_add_two_p (p n fluxJ kapJ : ℝ) (hp : 0 < p) (hn : 0 < n) (efluxJ : fluxJ = (2 * p * n + 1) / n)
    (ekapJ : kapJ = n * (n + 2 * p) / (2 * (2 * p * n + 1))) :
    2 * kapJ * fluxJ = n + 2 * p := by
  subst ekapJ efluxJ
  field_simp

/-- The curvature response of a Jain state can be written as κ = 1/2 + (n² − 1)/(2(2pn+1)). -/
theorem curvature_response_eq_half_add_correction (p n kapJ : ℝ) (hp : 0 < p) (hn : 0 < n)
    (ekapJ : kapJ = n * (n + 2 * p) / (2 * (2 * p * n + 1))) :
    kapJ = 1 / 2 + (n ^ 2 - 1) / (2 * (2 * p * n + 1)) := by
  subst ekapJ
  field_simp
  ring

/-- At fixed p, the derivative of the curvature response κ with respect to the number n of filled levels is (pn² + n + p)/(2pn+1)². -/
theorem deriv_curvature_response_wrt_n (p n : ℝ) (hp : 0 < p) (hn : 0 < n) :
    deriv (fun n ↦ n * (n + 2 * p) / (2 * (2 * p * n + 1))) n = (p * n ^ 2 + n + p) / (2 * p * n + 1) ^ 2 := by
  have hder : HasDerivAt (fun n ↦ n * (n + 2 * p) / (2 * (2 * p * n + 1))) _ n :=
    ((hasDerivAt_id' _).fun_mul ((hasDerivAt_id' _).add_const (2 * p))).fun_div ((((hasDerivAt_id' _).const_mul (2 * p)).add_const 1).const_mul 2) (by positivity)
  rw [hder.deriv]
  field_simp
  ring

/-- At fixed n, the derivative of the curvature response κ with respect to the number p of attached vortex pairs is −n(n² − 1)/(2pn+1)². -/
theorem deriv_curvature_response_wrt_p (p n : ℝ) (hp : 0 < p) (hn : 0 < n) :
    deriv (fun p ↦ n * (n + 2 * p) / (2 * (2 * p * n + 1))) p = (-n) * (n ^ 2 - 1) / (2 * p * n + 1) ^ 2 := by
  have hder : HasDerivAt (fun p ↦ n * (n + 2 * p) / (2 * (2 * p * n + 1))) _ p :=
    ((((hasDerivAt_id' _).const_mul 2).const_add n).const_mul n).fun_div (((((hasDerivAt_id' _).const_mul 2).mul_const n).add_const 1).const_mul 2) (by positivity)
  rw [hder.deriv]
  field_simp
  ring

/-- For n = 1, the Laughlin states at filling 1/(2p+1), the curvature response κ equals 1/2 for every p > 0. -/
theorem laughlin_curvature_response_eq_half (p : ℝ) (hp : 0 < p) :
    1 * (1 + 2 * p) / (2 * (2 * p * 1 + 1)) = 1 / 2 := by
  field_simp
  ring

end CurvatureResponseAndShiftOfThe
